import Mathlib

/-!
# Capillary Penetration of a Liquid into a Blind Hole with Trapped Gas

A liquid covers the mouth of a vertical cylindrical blind hole and traps gas below it. The gas is ideal and free of vapour, its temperature is the same before and after compression, and none of it dissolves or escapes. The weight of the liquid is neglected.

The hole has the diameter ds. The liquid has the surface tension gs and meets the wall at the contact angle ts, measured through the liquid. The penetration depth x is the depth of the meniscus averaged over the cross-section. Ps is the pressure of both gas and liquid at sealing, and Ls is the liquid pressure at the mouth after venting. Cs = 4·gs·cos ts/ds is the capillary pressure, and ks = Cs/Ps.

At the constant liquid pressure Ps, log(1 + ks) − ks is the minimum of the thermodynamic potential of gas, wall and liquid, divided by Ps times the hole volume and counted from x = 0 with the meniscus already curved.
-/

open Real

namespace CapillaryPenetrationOfALiquidInto

/-- The surface energy released by wetting the side wall, per unit of penetration depth, divided by the gas volume displaced per unit of depth, equals 4·gs·cos ts/ds. -/
theorem wetting_energy_per_displaced_gas_volume (x ds gs ts : ℝ) (hx : 0 < x) (hds : 0 < ds) (hgs : 0 < gs) (hts : 0 < ts)
    (hne : deriv (fun x ↦ π * ds ^ 2 / 4 * x) x ≠ 0) :
    deriv (fun x ↦ π * ds * gs * cos ts * x) x / deriv (fun x ↦ π * ds ^ 2 / 4 * x) x = 4 * gs * cos ts / ds := by
  have hder1 : HasDerivAt (fun x ↦ π * ds * gs * cos ts * x) _ x :=
    (hasDerivAt_id' _).const_mul (π * ds * gs * cos ts)
  have hder2 : HasDerivAt (fun x ↦ π * ds ^ 2 / 4 * x) _ x :=
    (hasDerivAt_id' _).const_mul (π * ds ^ 2 / 4)
  rw [hder1.deriv, hder2.deriv]
  field_simp

/-- For a spherical meniscus of radius ds/(2·cos ts), the Laplace pressure, 2·gs divided by the radius, equals 4·gs·cos ts/ds. -/
theorem laplace_pressure_of_spherical_meniscus (ds gs ts : ℝ) (hds : 0 < ds) (hgs : 0 < gs) (hts : 0 < ts) (hne : ds / (2 * cos ts) ≠ 0)
    (hne1 : 2 * cos ts ≠ 0) :
    2 * gs / (ds / (2 * cos ts)) = 4 * gs * cos ts / ds := by
  field_simp
  ring

/-- The derivative of the minimum potential log(1 + ks) − ks with respect to the pressure ratio ks is −ks/(1 + ks). -/
theorem deriv_minimum_potential_wrt_pressure_ratio (ks : ℝ) (hks : 0 < ks) :
    deriv (fun ks ↦ log (1 + ks) - ks) ks = (-ks) / (1 + ks) := by
  have hder : HasDerivAt (fun ks ↦ log (1 + ks) - ks) _ ks :=
    (((hasDerivAt_id' _).const_add 1).log (by positivity)).fun_sub (hasDerivAt_id' _)
  rw [hder.deriv]
  field_simp
  ring

/-- If the meniscus first comes to equilibrium at the liquid pressure Ps and the liquid pressure then changes to Ls, the gas fills the same fraction of the hole as after direct compression to the final state. -/
theorem two_step_gas_fraction_eq_direct_gas_fraction (Ps Ls Cs : ℝ) (hPs : 0 < Ps) (hLs : 0 < Ls) (hCs : 0 < Cs) :
    (1 - Cs / (Ps + Cs)) * (Ps + Cs) / (Ls + Cs) = 1 - (Ls - Ps + Cs) / (Ls + Cs) := by
  field_simp
  ring

end CapillaryPenetrationOfALiquidInto
